import Mathlib

/-!
# Two-site model of the capacitance of a gated semiconductor film with deep states

A gated semiconductor film has thickness d, permittivity ε and a constant deep-state density g per volume and energy, in equilibrium; conduction-electron charge is neglected. Two sites, on the front and back faces, have potentials ψs and ψb. Each traps a charge −Ct times its potential, and a capacitance Cc couples them; capacitances are per unit area. By Gauss's law, the displacement entering the front is Qs = (Ct + Cc)ψs − Cc·ψb. The back is isolated, so (Ct + Cc)ψb − Cc·ψs = 0, giving r = ψb/ψs = Cc/(Cc + Ct). The film capacitance is Cf = Qs/ψs.

The geometric parameter choice is Ct = q²gd/2 and Cc = ε/d, with q the elementary charge. The symbol u is d/λ, the thickness in units of the screening length λ = √(ε/(q²g)). In units of ε/λ, this choice reads Ct = u/2 and Cc = 1/u.
-/

open Real

namespace TwoSiteModelOfTheCapacitance

/-- For positive Ct and Cc, the film capacitance Ct + Cc − Cc·r, obtained by eliminating the back potential with r = Cc/(Cc + Ct), equals Ct(1 + r). -/
theorem film_capacitance_in_terms_of_divider_ratio (Ct Cc : ℝ) (hCt : 0 < Ct) (hCc : 0 < Cc) :
    Ct + Cc - Cc * Cc / (Cc + Ct) = Ct * (1 + Cc / (Cc + Ct)) := by
  field_simp
  ring

/-- For positive Ct and Cc, the film capacitance Ct(1 + r) with r = Cc/(Cc + Ct) equals Ct(Ct + 2Cc)/(Ct + Cc). -/
theorem film_capacitance_closed_form (Ct Cc : ℝ) (hCt : 0 < Ct) (hCc : 0 < Cc) :
    Ct * (1 + Cc / (Cc + Ct)) = Ct * (Ct + 2 * Cc) / (Ct + Cc) := by
  field_simp
  ring

/-- With the geometric parameters Ct = u/2 and Cc = 1/u for u > 0, the two-site film capacitance Ct(Ct + 2Cc)/(Ct + Cc) equals u(u² + 4)/(2(u² + 2)), all capacitances being in units of ε/λ. -/
theorem geometric_film_capacitance (u : ℝ) (hu : 0 < u) :
    u / 2 * (u / 2 + 2 * (1 / u)) / (u / 2 + 1 / u) = u * (u ^ 2 + 4) / (2 * (u ^ 2 + 2)) := by
  field_simp
  ring

/-- With the geometric parameters and u > 0, the ratio Cc/(Cc + Ct) of back to front potential equals 2/(2 + u²). -/
theorem geometric_back_to_front_potential_ratio (u : ℝ) (hu : 0 < u) :
    1 / u / (1 / u + u / 2) = 2 / (2 + u ^ 2) := by
  field_simp

end TwoSiteModelOfTheCapacitance
